import Mathlib

/-!
# Brillouin gain against nonlinear loss in a silicon waveguide: two algebraic identities

In a uniform silicon waveguide in steady state, a pump of power P amplifies a weak, resonant, co-propagating Stokes wave with Brillouin gain GP per length. Two-photon absorption attenuates the pump at the rate βP and the Stokes wave at 2βP. Both waves also suffer the linear power loss als and the free-carrier loss gs·P², assuming a power-independent carrier lifetime. With bs = G − 2β, the Stokes power grows at the local rate g = bs·P − als − gs·P².

The dimensionless gain is Fs = bs/(2√(als·gs)), the dimensionless two-photon loss is Bs = β/(2√(als·gs)), and u = ln(P/P₀) with P₀ = √(als/gs). For Fs > 1, the largest total gain exponent ∫g dz along the guide is twice the integral of (Fs − cosh u)/(Bs + cosh u) over u from 0 to arcosh Fs.
-/

open Real

namespace BrillouinGainAgainstNonlinearLossIn

/-- For positive P, bs, als and gs, the local Stokes growth rate bs·P − als − gs·P² equals bs²/(4·gs) − als minus gs times the squared deviation of the pump power from bs/(2·gs). -/
theorem stokes_growth_rate_completed_square (P bs als gs : ℝ) (hP : 0 < P) (hbs : 0 < bs) (hals : 0 < als) (hgs : 0 < gs) :
    bs * P - als - gs * P ^ 2 = bs ^ 2 / (4 * gs) - als - gs * (P - bs / (2 * gs)) ^ 2 := by
  field_simp
  ring

/-- For positive Fs and Bs and any real u, the integrand (Fs − cosh u)/(Bs + cosh u) of the total gain equals (Fs + Bs)/(Bs + cosh u) − 1. -/
theorem total_gain_integrand_eq_fraction_sub_one (Fs Bs u : ℝ) (hFs : 0 < Fs) (hBs : 0 < Bs) :
    (Fs - cosh u) / (Bs + cosh u) = (Fs + Bs) / (Bs + cosh u) - 1 := by
  field_simp
  ring

end BrillouinGainAgainstNonlinearLossIn
